import Mathlib

/-!
# Sensitivity of the activation energy inferred from growth under an oscillating temperature

A film grows at the Arrhenius rate R = A·exp(−E/kT), with constant prefactor A and activation energy E, where k is the Boltzmann constant. The rate is independent of thickness and follows the momentary temperature T = T₀ + a·cos ωt, with 0 < a < T₀. The symbol al is the relative amplitude a/T₀, ee is the reduced activation energy E/(kT₀), and X = ⟨R⟩/R(T₀) − 1 is the fractional excess of the cycle-averaged rate over the steady rate at T₀. To second order in al, X = ee·(ee − 2)·al²/4. For X > 0, the positive solution of this truncated relation is ee = 1 + √(1 + 4X/al²). The theorems take this formula as given and compute its partial derivatives, which carry errors in X and al over to ee to first order.
-/

open Real

namespace SensitivityOfTheActivationEnergyInferred

/-- For positive al and X, the derivative of the inferred reduced activation energy ee = 1 + √(1 + 4X/al²) with respect to the fractional rate excess X, at fixed relative amplitude al, is 2/(al²·(ee − 1)). -/
theorem deriv_reduced_activation_energy_wrt_rate_excess (al X ee : ℝ) (hal : 0 < al) (hX : 0 < X) (hne : al ^ 2 * (ee - 1) ≠ 0)
    (eee : ee = 1 + √(1 + 4 * X / al ^ 2)) :
    deriv (fun X ↦ 1 + √(1 + 4 * X / al ^ 2)) X = 2 / (al ^ 2 * (ee - 1)) := by
  subst eee
  have hder : HasDerivAt (fun X ↦ 1 + √(1 + 4 * X / al ^ 2)) _ X :=
    (((((hasDerivAt_id' _).const_mul 4).div_const (al ^ 2)).const_add 1).sqrt (by positivity)).const_add 1
  rw [hder.deriv]
  ring

/-- For positive al and X, the derivative of the inferred reduced activation energy ee = 1 + √(1 + 4X/al²) with respect to the relative amplitude al, at fixed fractional rate excess X, is −ee·(ee − 2)/(al·(ee − 1)). -/
theorem deriv_reduced_activation_energy_wrt_relative_amplitude (al X ee : ℝ) (hal : 0 < al) (hX : 0 < X) (hne : al * (ee - 1) ≠ 0)
    (eee : ee = 1 + √(1 + 4 * X / al ^ 2)) :
    deriv (fun al ↦ 1 + √(1 + 4 * X / al ^ 2)) al = (-ee) * (ee - 2) / (al * (ee - 1)) := by
  subst eee
  have hder : HasDerivAt (fun al ↦ 1 + √(1 + 4 * X / al ^ 2)) _ al :=
    ((((hasDerivAt_const _ (4 * X)).fun_div ((hasDerivAt_id' _).fun_pow 2) (by positivity)).const_add 1).sqrt (by positivity)).const_add 1
  rw [hder.deriv]
  grind

end SensitivityOfTheActivationEnergyInferred
